import Mathlib

/-!
# Sensitivity of a two-slice Hummer–Szabo estimate of butane's torsional free energy

Butane's dihedral angle is driven by a moving restraint u, starting from canonical equilibrium; W is the work and β = 1/RT. Two time slices, a and b, record the same bin of width Δ. Aa and Ab are their trajectory averages of exp(−βW) times the indicator of ending in the bin. ba (slice a) and bc (slice b) are the factors exp(−βu) at the bin centre. ca and cb are the slice weights, chosen as reciprocals of the mean of exp(−βW). The Hummer–Szabo estimate G of the bin's free energy satisfies −βG = L − ln Δ, with L = ln[(ca·Aa + cb·Ab)/(ca·ba + cb·bc)]. Identifying bin averages with centre values, the Feynman–Kac theorem gives Aa and Ab the expectations pp·ba and pp·bc, with a common factor pp; this is taken as a premise. All variables in the theorems are positive.
-/

open Real

namespace SensitivityOfATwoSliceHummer

/-- The derivative of L with respect to ln Aa, written Aa·∂L/∂Aa, equals slice a's share of the weighted sum of bin averages, ca·Aa/(ca·Aa + cb·Ab). -/
theorem log_sensitivity_to_bin_average_eq_slice_fraction (ca cb Aa Ab ba bc : ℝ) (hca : 0 < ca) (hcb : 0 < cb) (hAa : 0 < Aa) (hAb : 0 < Ab)
    (hba : 0 < ba) (hbc : 0 < bc) :
    Aa * deriv (fun Aa ↦ log ((ca * Aa + cb * Ab) / (ca * ba + cb * bc))) Aa = ca * Aa / (ca * Aa + cb * Ab) := by
  have hder : HasDerivAt (fun Aa ↦ log ((ca * Aa + cb * Ab) / (ca * ba + cb * bc))) _ Aa :=
    ((((hasDerivAt_id' _).const_mul ca).add_const (cb * Ab)).div_const (ca * ba + cb * bc)).log (by positivity)
  rw [hder.deriv]
  field_simp

/-- The derivative of L with respect to ln ca, written ca·∂L/∂ca, equals slice a's share of the weighted sum of bin averages minus its share of the weighted sum of restraint Boltzmann factors. -/
theorem log_sensitivity_to_weight_eq_difference_of_fractions (ca cb Aa Ab ba bc : ℝ) (hca : 0 < ca) (hcb : 0 < cb) (hAa : 0 < Aa) (hAb : 0 < Ab)
    (hba : 0 < ba) (hbc : 0 < bc) :
    ca * deriv (fun ca ↦ log ((ca * Aa + cb * Ab) / (ca * ba + cb * bc))) ca = ca * Aa / (ca * Aa + cb * Ab) - ca * ba / (ca * ba + cb * bc) := by
  have hder : HasDerivAt (fun ca ↦ log ((ca * Aa + cb * Ab) / (ca * ba + cb * bc))) _ ca :=
    ((((hasDerivAt_id' _).mul_const Aa).add_const (cb * Ab)).fun_div (((hasDerivAt_id' _).mul_const ba).add_const (cb * bc)) (by positivity)).log (by positivity)
  rw [hder.deriv]
  field_simp

/-- When the bin averages are the same multiple of their restraint Boltzmann factors, Aa = pp·ba and Ab = pp·bc, the derivative of L with respect to the weight ca is zero. -/
theorem weight_derivative_vanishes_at_expected_bin_averages (ca cb ba bc pp : ℝ) (hca : 0 < ca) (hcb : 0 < cb) (hba : 0 < ba) (hbc : 0 < bc)
    (hpp : 0 < pp) :
    deriv (fun ca ↦ log ((ca * (pp * ba) + cb * (pp * bc)) / (ca * ba + cb * bc))) ca = 0 := by
  have hder : HasDerivAt (fun ca ↦ log ((ca * (pp * ba) + cb * (pp * bc)) / (ca * ba + cb * bc))) _ ca :=
    ((((hasDerivAt_id' _).mul_const (pp * ba)).add_const (cb * (pp * bc))).fun_div (((hasDerivAt_id' _).mul_const ba).add_const (cb * bc)) (by positivity)).log (by positivity)
  rw [hder.deriv]
  ring

end SensitivityOfATwoSliceHummer
